import Mathlib

/-!
# Critical oxide island on Si(100) at finite oxygen coverage

A circular oxide island of continuous radius r grows on Si(100) exposed to O₂ at pressure p. Its work of formation is W(r) = 2πrb − πr²g. Here b is the edge energy per length and g the grand potential per area of the adlayer minus that of the oxide, both independent of r.

The adlayer consists of independent sites, each empty or holding one oxygen atom of free energy ε. A site has grand partition function 1 + z, where z = exp[(μ − ε)/kT], μ is the oxygen chemical potential and kT the thermal energy. The coverage th is the occupied fraction of sites.

Oxygen atoms arrive at the rate κp(1 − th)² per site and leave as SiO at the rate ν·th, with constant κ and ν. A stationary coverage therefore obeys th/(1 − th)² = x, where x = κp/ν.
-/

open Real

namespace CriticalOxideIslandOnSiAt

/-- For z > 0, the mean occupation of a site, z times the derivative of ln(1 + z) with respect to z, equals z/(1 + z). -/
theorem site_occupation_from_partition_function (z : ℝ) (hz : 0 < z) :
    z * deriv (fun z ↦ log (1 + z)) z = z / (1 + z) := by
  have hder : HasDerivAt (fun z ↦ log (1 + z)) _ z :=
    ((hasDerivAt_id' _).const_add 1).log (by positivity)
  rw [hder.deriv]
  ring

/-- For positive b and g, the edge energy 2πrb and the area gain πr²g have equal derivatives with respect to r at the critical radius r = b/g. -/
theorem edge_and_area_slopes_equal_at_critical_radius (b g : ℝ) (hb : 0 < b) (hg : 0 < g) :
    deriv (fun r ↦ 2 * π * r * b) (b / g) = deriv (fun r ↦ π * r ^ 2 * g) (b / g) := by
  have hder1 : HasDerivAt (fun r ↦ 2 * π * r * b) _ (b / g) :=
    ((hasDerivAt_id' _).const_mul (2 * π)).mul_const b
  have hder2 : HasDerivAt (fun r ↦ π * r ^ 2 * g) _ (b / g) :=
    (((hasDerivAt_id' _).fun_pow 2).const_mul π).mul_const g
  rw [hder1.deriv, hder2.deriv]
  grind

/-- For positive b and g, the work of formation 2πrb − πr²g at the critical radius r = b/g equals πb²/g. -/
theorem formation_work_at_critical_radius (b g : ℝ) (hb : 0 < b) (hg : 0 < g) :
    2 * π * (b / g) * b - π * (b / g) ^ 2 * g = π * b ^ 2 / g := by
  field_simp
  ring

/-- For x > 0, the coverage th = 2x/[1 + 2x + √(1 + 4x)], assumed different from 1, satisfies the balance of oxygen arrival and loss, th/(1 − th)² = x. -/
theorem coverage_formula_satisfies_stationary_balance (x th : ℝ) (hx : 0 < x) (hne : (1 - th) ^ 2 ≠ 0)
    (eth : th = 2 * x / (1 + 2 * x + √(1 + 4 * x))) :
    th / (1 - th) ^ 2 = x := by
  subst eth
  grind

end CriticalOxideIslandOnSiAt
